import Mathlib

/-!
# Energy–delay sizing of a five-stage inverter chain: common scaling and single-stage variations

Five inverters with gate capacitances u1, …, u5 drive a load capacitance u6. Stage i has drive resistance τ/uᵢ, self-load pp·uᵢ and effort hᵢ = uᵢ₊₁/uᵢ. With RC stage delays, the chain delay in units of τ is D = h₁+…+h₅+5·pp. Switching energy grows linearly with total gate capacitance, so energy is traded against delay through the cost J = u1+…+u5+kk·D. The weight kk is a capacitance; u1 and u6 are fixed.

In the fastest chain all efforts equal gg, so u6 = u1·gg⁵, and Ssym is the total gate capacitance of its interior stages 2 to 5. Jline is the cost J after these four stages are scaled by one common factor sv. The symbol ep is the fraction by which a single stage is shrunk. All these quantities are positive.
-/

open Real

namespace EnergyDelaySizingOfAFive

/-- The total interior gate capacitance Ssym of the fastest chain, multiplied by gg − 1, equals the load u1·gg⁵ minus the second stage's capacitance u1·gg. -/
theorem fastest_chain_interior_capacitance_sum (u1 gg Ssym : ℝ) (hu1 : 0 < u1) (hgg : 0 < gg)
    (eSsym : Ssym = u1 * (gg + gg ^ 2 + gg ^ 3 + gg ^ 4)) :
    (gg - 1) * Ssym = u1 * gg ^ 5 - u1 * gg := by
  subst eSsym
  ring

/-- When all interior stages of the fastest chain are scaled by sv, the cost is the gate capacitance u1 + sv·Ssym plus kk times the delay gg·(sv + 1/sv + 3) + 5·pp. -/
theorem cost_under_common_scaling (u1 kk pp sv gg Jline Ssym : ℝ) (hu1 : 0 < u1) (hkk : 0 < kk) (hpp : 0 < pp)
    (hsv : 0 < sv) (hgg : 0 < gg)
    (eJline : Jline = u1 + sv * u1 * gg + sv * u1 * gg ^ 2 + sv * u1 * gg ^ 3 + sv * u1 * gg ^ 4 + kk * (sv * u1 * gg / u1 + sv * u1 * gg ^ 2 / (sv * u1 * gg) + sv * u1 * gg ^ 3 / (sv * u1 * gg ^ 2) + sv * u1 * gg ^ 4 / (sv * u1 * gg ^ 3) + u1 * gg ^ 5 / (sv * u1 * gg ^ 4) + 5 * pp))
    (eSsym : Ssym = u1 * (gg + gg ^ 2 + gg ^ 3 + gg ^ 4)) :
    Jline = u1 + sv * Ssym + kk * (gg * (sv + 1 / sv + 3) + 5 * pp) := by
  subst eSsym eJline
  field_simp
  ring

/-- When two neighbouring efforts gg become gg·(1 − ep) and gg/(1 − ep), as they do when the stage between them is multiplied by 1 − ep ≠ 0, their sum rises by gg·ep²/(1 − ep). -/
theorem delay_change_from_resizing_stage_between_equal_efforts (gg ep : ℝ) (hgg : 0 < gg) (hep : 0 < ep) (hne : 1 - ep ≠ 0) :
    gg * (1 - ep) + gg / (1 - ep) - 2 * gg = gg * ep ^ 2 / (1 - ep) := by
  field_simp
  ring

/-- The partial derivative of the cost J with respect to the gate capacitance u3 is 1 + kk·(1/u2 − u4/u3²). -/
theorem cost_derivative_wrt_stage_three (u1 u2 u3 u4 u5 u6 kk pp : ℝ) (hu1 : 0 < u1) (hu2 : 0 < u2) (hu3 : 0 < u3) (hu4 : 0 < u4)
    (hu5 : 0 < u5) (hu6 : 0 < u6) (hkk : 0 < kk) (hpp : 0 < pp) :
    deriv (fun u3 ↦ u1 + u2 + u3 + u4 + u5 + kk * (u2 / u1 + u3 / u2 + u4 / u3 + u5 / u4 + u6 / u5 + 5 * pp)) u3 = 1 + kk * (1 / u2 - u4 / u3 ^ 2) := by
  have hder : HasDerivAt (fun u3 ↦ u1 + u2 + u3 + u4 + u5 + kk * (u2 / u1 + u3 / u2 + u4 / u3 + u5 / u4 + u6 / u5 + 5 * pp)) _ u3 :=
    ((((hasDerivAt_id' _).const_add (u1 + u2)).add_const u4).add_const u5).fun_add ((((((((hasDerivAt_id' _).div_const u2).const_add (u2 / u1)).fun_add ((hasDerivAt_const _ u4).fun_div (hasDerivAt_id' _) (by positivity))).add_const (u5 / u4)).add_const (u6 / u5)).add_const (5 * pp)).const_mul kk)
  rw [hder.deriv]
  ring

/-- The residual of stage 2, u2·∂J/∂u2, equals its gate capacitance u2 minus kk times the effort step h₂ − h₁. -/
theorem stage_two_residual_eq_size_minus_weighted_effort_step (u1 u2 u3 u4 u5 u6 kk pp : ℝ) (hu1 : 0 < u1) (hu2 : 0 < u2) (hu3 : 0 < u3) (hu4 : 0 < u4)
    (hu5 : 0 < u5) (hu6 : 0 < u6) (hkk : 0 < kk) (hpp : 0 < pp) :
    u2 * deriv (fun u2 ↦ u1 + u2 + u3 + u4 + u5 + kk * (u2 / u1 + u3 / u2 + u4 / u3 + u5 / u4 + u6 / u5 + 5 * pp)) u2 = u2 - kk * (u3 / u2 - u2 / u1) := by
  have hder : HasDerivAt (fun u2 ↦ u1 + u2 + u3 + u4 + u5 + kk * (u2 / u1 + u3 / u2 + u4 / u3 + u5 / u4 + u6 / u5 + 5 * pp)) _ u2 :=
    (((((hasDerivAt_id' _).const_add u1).add_const u3).add_const u4).add_const u5).fun_add ((((((((hasDerivAt_id' _).div_const u1).fun_add ((hasDerivAt_const _ u3).fun_div (hasDerivAt_id' _) (by positivity))).add_const (u4 / u3)).add_const (u5 / u4)).add_const (u6 / u5)).add_const (5 * pp)).const_mul kk)
  rw [hder.deriv]
  field_simp
  ring

/-- The residual of stage 3, u3·∂J/∂u3, equals its gate capacitance u3 minus kk times the effort step h₃ − h₂. -/
theorem stage_three_residual_eq_size_minus_weighted_effort_step (u1 u2 u3 u4 u5 u6 kk pp : ℝ) (hu1 : 0 < u1) (hu2 : 0 < u2) (hu3 : 0 < u3) (hu4 : 0 < u4)
    (hu5 : 0 < u5) (hu6 : 0 < u6) (hkk : 0 < kk) (hpp : 0 < pp) :
    u3 * deriv (fun u3 ↦ u1 + u2 + u3 + u4 + u5 + kk * (u2 / u1 + u3 / u2 + u4 / u3 + u5 / u4 + u6 / u5 + 5 * pp)) u3 = u3 - kk * (u4 / u3 - u3 / u2) := by
  have hder : HasDerivAt (fun u3 ↦ u1 + u2 + u3 + u4 + u5 + kk * (u2 / u1 + u3 / u2 + u4 / u3 + u5 / u4 + u6 / u5 + 5 * pp)) _ u3 :=
    ((((hasDerivAt_id' _).const_add (u1 + u2)).add_const u4).add_const u5).fun_add ((((((((hasDerivAt_id' _).div_const u2).const_add (u2 / u1)).fun_add ((hasDerivAt_const _ u4).fun_div (hasDerivAt_id' _) (by positivity))).add_const (u5 / u4)).add_const (u6 / u5)).add_const (5 * pp)).const_mul kk)
  rw [hder.deriv]
  field_simp
  ring

/-- The residual of stage 4, u4·∂J/∂u4, equals its gate capacitance u4 minus kk times the effort step h₄ − h₃. -/
theorem stage_four_residual_eq_size_minus_weighted_effort_step (u1 u2 u3 u4 u5 u6 kk pp : ℝ) (hu1 : 0 < u1) (hu2 : 0 < u2) (hu3 : 0 < u3) (hu4 : 0 < u4)
    (hu5 : 0 < u5) (hu6 : 0 < u6) (hkk : 0 < kk) (hpp : 0 < pp) :
    u4 * deriv (fun u4 ↦ u1 + u2 + u3 + u4 + u5 + kk * (u2 / u1 + u3 / u2 + u4 / u3 + u5 / u4 + u6 / u5 + 5 * pp)) u4 = u4 - kk * (u5 / u4 - u4 / u3) := by
  have hder : HasDerivAt (fun u4 ↦ u1 + u2 + u3 + u4 + u5 + kk * (u2 / u1 + u3 / u2 + u4 / u3 + u5 / u4 + u6 / u5 + 5 * pp)) _ u4 :=
    (((hasDerivAt_id' _).const_add (u1 + u2 + u3)).add_const u5).fun_add (((((((hasDerivAt_id' _).div_const u3).const_add (u2 / u1 + u3 / u2)).fun_add ((hasDerivAt_const _ u5).fun_div (hasDerivAt_id' _) (by positivity))).add_const (u6 / u5)).add_const (5 * pp)).const_mul kk)
  rw [hder.deriv]
  field_simp
  ring

/-- The residual of stage 5, u5·∂J/∂u5, equals its gate capacitance u5 minus kk times the effort step h₅ − h₄. -/
theorem stage_five_residual_eq_size_minus_weighted_effort_step (u1 u2 u3 u4 u5 u6 kk pp : ℝ) (hu1 : 0 < u1) (hu2 : 0 < u2) (hu3 : 0 < u3) (hu4 : 0 < u4)
    (hu5 : 0 < u5) (hu6 : 0 < u6) (hkk : 0 < kk) (hpp : 0 < pp) :
    u5 * deriv (fun u5 ↦ u1 + u2 + u3 + u4 + u5 + kk * (u2 / u1 + u3 / u2 + u4 / u3 + u5 / u4 + u6 / u5 + 5 * pp)) u5 = u5 - kk * (u6 / u5 - u5 / u4) := by
  have hder : HasDerivAt (fun u5 ↦ u1 + u2 + u3 + u4 + u5 + kk * (u2 / u1 + u3 / u2 + u4 / u3 + u5 / u4 + u6 / u5 + 5 * pp)) _ u5 :=
    ((hasDerivAt_id' _).const_add (u1 + u2 + u3 + u4)).fun_add ((((((hasDerivAt_id' _).div_const u4).const_add (u2 / u1 + u3 / u2 + u4 / u3)).fun_add ((hasDerivAt_const _ u6).fun_div (hasDerivAt_id' _) (by positivity))).add_const (5 * pp)).const_mul kk)
  rw [hder.deriv]
  field_simp
  ring

end EnergyDelaySizingOfAFive
